import Mathlib

/-!
# Contact pressure of a wafer with an unloaded overhang

A wafer is modelled as a plate of bending stiffness D on a Winkler pad of stiffness k, occupying x ≥ 0 with a free edge at x = 0. The back pressure p is zero on the overhang 0 ≤ x < e and p₀ beyond. With b = (k/4D)^(1/4), s = bx is the scaled distance from the edge and t = be the scaled overhang length. The contact pressure q obeys ¼ d⁴q/ds⁴ + q = p. These expressions for q/p₀ are taken as given:

Overhang (s ≤ t): exp(−t)(cos t − sin t) cosh s cos s + (q1/2)(cosh s sin s + sinh s cos s), with coefficient q1 = 2 exp(−t) sin t.

Interior (s ≥ t): 1 − exp(−s)(A cos s + B sin s), with A = cosh t sin t + sinh t (cos t − sin t) and B = sinh t sin t.
-/

open Real

namespace ContactPressureOfAWaferWith

/-- At the free edge s = 0, the derivative with respect to s of the overhang expression for q/p₀ equals q1 = 2 exp(−t) sin t. -/
theorem overhang_pressure_slope_at_edge (t q1 : ℝ) (ht : 0 < t) (eq1 : q1 = 2 * exp (-t) * sin t) :
    deriv (fun s ↦ exp (-t) * (cos t - sin t) * cosh s * cos s + 2 * exp (-t) * sin t / 2 * (cosh s * sin s + sinh s * cos s)) 0 = q1 := by
  subst eq1
  have hder : HasDerivAt (fun s ↦ exp (-t) * (cos t - sin t) * cosh s * cos s + 2 * exp (-t) * sin t / 2 * (cosh s * sin s + sinh s * cos s)) _ 0 :=
    (((hasDerivAt_id' _).cosh.const_mul (exp (-t) * (cos t - sin t))).fun_mul (hasDerivAt_id' _).cos).fun_add ((((hasDerivAt_id' _).cosh.fun_mul (hasDerivAt_id' _).sin).fun_add ((hasDerivAt_id' _).sinh.fun_mul (hasDerivAt_id' _).cos)).const_mul (2 * exp (-t) * sin t / 2))
  rw [hder.deriv]
  norm_num

/-- At s = t, where the back pressure begins, the overhang and interior expressions for q/p₀ have the same derivative with respect to s. -/
theorem pressure_slopes_match_at_end_of_overhang (t : ℝ) (ht : 0 < t) :
    deriv (fun s ↦ exp (-t) * (cos t - sin t) * cosh s * cos s + 2 * exp (-t) * sin t / 2 * (cosh s * sin s + sinh s * cos s)) t = deriv (fun s ↦ 1 - exp (-s) * ((cosh t * sin t + sinh t * (cos t - sin t)) * cos s + sinh t * sin t * sin s)) t := by
  have hder1 : HasDerivAt (fun s ↦ exp (-t) * (cos t - sin t) * cosh s * cos s + 2 * exp (-t) * sin t / 2 * (cosh s * sin s + sinh s * cos s)) _ t :=
    (((hasDerivAt_id' _).cosh.const_mul (exp (-t) * (cos t - sin t))).fun_mul (hasDerivAt_id' _).cos).fun_add ((((hasDerivAt_id' _).cosh.fun_mul (hasDerivAt_id' _).sin).fun_add ((hasDerivAt_id' _).sinh.fun_mul (hasDerivAt_id' _).cos)).const_mul (2 * exp (-t) * sin t / 2))
  have hder2 : HasDerivAt (fun s ↦ 1 - exp (-s) * ((cosh t * sin t + sinh t * (cos t - sin t)) * cos s + sinh t * sin t * sin s)) _ t :=
    ((hasDerivAt_id' _).fun_neg.exp.fun_mul (((hasDerivAt_id' _).cos.const_mul (cosh t * sin t + sinh t * (cos t - sin t))).fun_add ((hasDerivAt_id' _).sin.const_mul (sinh t * sin t)))).const_sub 1
  rw [hder1.deriv, hder2.deriv]
  ring

/-- The coefficients A and B of the interior expression for q/p₀ add up to cosh t sin t + sinh t cos t. -/
theorem sum_of_interior_pressure_coefficients (t A B : ℝ) (ht : 0 < t) (eA : A = cosh t * sin t + sinh t * (cos t - sin t))
    (eB : B = sinh t * sin t) :
    A + B = cosh t * sin t + sinh t * cos t := by
  subst eB eA
  ring

end ContactPressureOfAWaferWith
